import Mathlib

/-!
# Ferroelectric capacitor switching through a resistor on a sloping loop flank

A ferroelectric capacitor without leakage is switched through a series resistance Rr by a constant source voltage V0. The capacitor voltage needed to reach a given switched fraction does not depend on the switching rate. Its average over the switched fraction is the mean coercive voltage, and U is V0 minus this mean. The number r is the deviation of the needed voltage from the mean, divided by U.

In the second theorem the loop flank is straight, and W is its half-width in voltage. Q is the saturation polarisation times the capacitor area, which is half the charge moved by complete switching. Cc is the constant linear capacitance, t the time since entry into the flank, and vt the capacitor voltage at time t.
-/

open Real

namespace FerroelectricCapacitorSwitchingThroughAResistor

/-- For a positive relative deviation r ≠ 1 of the needed capacitor voltage from its mean, the factor 1/(1 − r) is exactly 1 + r plus the remainder r²/(1 − r). -/
theorem inverse_voltage_factor_eq_linear_part_add_remainder (r : ℝ) (hr : 0 < r) (hne : 1 - r ≠ 0) :
    1 / (1 - r) = 1 + r + r ^ 2 / (1 - r) := by
  field_simp
  ring

/-- With the capacitor voltage V0 − (U + W) exp(−t/(Rr (Q/W + Cc))), the capacitance Q/W + Cc times the time derivative of this voltage equals the current (V0 − vt)/Rr through the resistor. -/
theorem exponential_flank_voltage_satisfies_circuit_equation (t U W V0 Rr Q Cc vt : ℝ) (ht : 0 < t) (hU : 0 < U) (hW : 0 < W) (hV0 : 0 < V0)
    (hRr : 0 < Rr) (hQ : 0 < Q) (hCc : 0 < Cc)
    (evt : vt = V0 - (U + W) * exp ((-t) / (Rr * (Q / W + Cc)))) :
    (Q / W + Cc) * deriv (fun t ↦ V0 - (U + W) * exp ((-t) / (Rr * (Q / W + Cc)))) t = (V0 - vt) / Rr := by
  subst evt
  have hder : HasDerivAt (fun t ↦ V0 - (U + W) * exp ((-t) / (Rr * (Q / W + Cc)))) _ t :=
    (((hasDerivAt_id' _).fun_neg.div_const (Rr * (Q / W + Cc))).exp.const_mul (U + W)).const_sub V0
  rw [hder.deriv]
  field_simp
  ring

end FerroelectricCapacitorSwitchingThroughAResistor
